# In the repulsive Hubbard dimer, the restricted mean-field energy is too high by U/2 as the hopping vanishes

Take two sites, two electrons in a singlet, a repulsion $U>0$ for two electrons on the same site, and no hopping. With one electron on each site the energy is $0$. If both electrons must share one orbital, the best choice spreads that orbital evenly over the sites. The pair is then found on a single site with probability $1/2$, and the energy is $U/2$.

A hopping amplitude $t>0$ lowers both energies. For $U\ge 0$ the lowest singlet energy becomes $(U-R)/2$ with $R=\sqrt{U^2+16t^2}$, the lowest shared-orbital energy becomes $U/2-2t$, and their difference is

$$\Delta(U,t)=\frac{\sqrt{U^2+16t^2}-4t}{2}\;\longrightarrow\;\frac U2\qquad(t\to0^+).$$

In electronic-structure terms this is the error of restricted Hartree–Fock for a stretched bond, in a model with two sites and one orbital per site.

## The singlet matrix as the assumed model

The basis states are both electrons on the first site, both on the second, and the normalised covalent singlet with one electron on each. The two ionic states cost $U$, and hopping couples each of them to the covalent state with matrix element $-s$, where $s=\sqrt2\,t$. The sign convention makes the even orbital the bonding one when $t>0$.

In Lean 4 with Mathlib:

```lean
import Mathlib

open Matrix Filter Topology

namespace HubbardDimerMeanField

noncomputable section

/-- The singlet Hamiltonian of the Hubbard dimer with repulsion `U` and hopping `t`, in the basis
of the two ionic states and the covalent singlet. -/
def singletH (U t : ℝ) : Matrix (Fin 3) (Fin 3) ℝ :=
  !![U, 0, -(Real.sqrt 2 * t);
     0, U, -(Real.sqrt 2 * t);
     -(Real.sqrt 2 * t), -(Real.sqrt 2 * t), 0]
```

`singletH U t` is this real $3\times3$ matrix, with components numbered 0, 1, 2. It is taken as given and not derived from a second-quantised Hamiltonian. The triplet states are absent, so "lowest" always means lowest among singlets.

## Nonzero eigenvectors and one normalised orbital

Put both electrons, with opposite spins, in an orbital with real site amplitudes $a$ and $b$. Expanding the product gives amplitudes $a^2$ and $b^2$ for the ionic states. The two terms with one electron on each site combine to $\sqrt2\,ab$ times the covalent singlet.

```lean
/-- The singlet state in which both electrons occupy the orbital with site amplitudes `a`, `b`. -/
def doublyOccupied (a b : ℝ) : Fin 3 → ℝ :=
  ![a ^ 2, b ^ 2, Real.sqrt 2 * (a * b)]
```

The exact energies are eigenvalues, and the restricted energies are expectation values of the same matrix.

```lean
/-- The exact singlet energies: the eigenvalues of the singlet Hamiltonian. -/
def exactEnergies (U t : ℝ) : Set ℝ :=
  {e | ∃ v : Fin 3 → ℝ, v ≠ 0 ∧ singletH U t *ᵥ v = e • v}

/-- The restricted mean-field energies: expectation values of the Hamiltonian when both electrons
share one real normalised orbital. -/
def restrictedEnergies (U t : ℝ) : Set ℝ :=
  {e | ∃ a b : ℝ, a ^ 2 + b ^ 2 = 1 ∧
    e = doublyOccupied a b ⬝ᵥ (singletH U t *ᵥ doublyOccupied a b)}

/-- The infimum of the restricted mean-field energies minus the infimum of the exact singlet
energies. -/
def meanFieldExcess (U t : ℝ) : ℝ :=
  sInf (restrictedEnergies U t) - sInf (exactEnergies U t)
```

Each set carries a condition. In `exactEnergies` it is `v ≠ 0`: a state must be a nonzero vector. Without it the zero vector would make every real number an energy, and there would be no lowest one. The argument by hand uses the condition at the end, when a supposed lower energy forces all amplitudes to vanish; the proof does the same with `apply hv`.

In `restrictedEnergies` the condition is $a^2+b^2=1$: each electron is somewhere on the dimer with total probability one. The two-electron vector is then normalised too, since $a^4+b^4+2a^2b^2=(a^2+b^2)^2=1$. Without the condition, $U=0$, $t=1$, $a=b=1$ would give the "energy" $-8$, far below the true minimum $-2$.

`meanFieldExcess` is the difference of the two infima. Both turn out to be attained, so it is a difference of actual lowest energies.

To compute the energy of a shared orbital, first apply the matrix to a general vector $v$:

$$Hv=\bigl(Uv_0-sv_2,\;Uv_1-sv_2,\;-s(v_0+v_1)\bigr).$$

```lean
/-- The action of the singlet Hamiltonian on a state, component by component. -/
theorem singletH_mulVec (U t : ℝ) (v : Fin 3 → ℝ) :
    singletH U t *ᵥ v =
      ![U * v 0 - Real.sqrt 2 * t * v 2, U * v 1 - Real.sqrt 2 * t * v 2,
        -(Real.sqrt 2 * t * (v 0 + v 1))] := by
  ext i
  fin_cases i <;> simp [singletH, Matrix.mulVec, dotProduct, Fin.sum_univ_three] <;> ring
```

Now insert $v=(a^2,b^2,\sqrt2\,ab)$ and write $p=ab$. The repulsion contributes $U(a^4+b^4)=U(1-2p^2)$. The hopping contributes $-2s(a^2+b^2)\sqrt2\,p=-4tp$. Hence

$$E(p)=U(1-2p^2)-4tp.$$

```lean
/-- Two electrons in a normalised orbital `(a, b)` have energy `U (1 - 2 (ab)²) - 4 t ab`. -/
theorem energy_doublyOccupied (U t : ℝ) {a b : ℝ} (hab : a ^ 2 + b ^ 2 = 1) :
    doublyOccupied a b ⬝ᵥ (singletH U t *ᵥ doublyOccupied a b) =
      U * (1 - 2 * (a * b) ^ 2) - 4 * t * (a * b) := by
  have h2 : Real.sqrt 2 * Real.sqrt 2 = 2 := Real.mul_self_sqrt (by norm_num)
  rw [singletH_mulVec]
  simp only [doublyOccupied, dotProduct, Fin.sum_univ_three, Matrix.cons_val]
  linear_combination (U * (a ^ 2 + b ^ 2 + 1) - 4 * t * (a * b)) * hab
    + (-2 * t * (a * b) * (a ^ 2 + b ^ 2)) * h2
```

Normalisation enters both terms. In the proof it is `hab`, which `linear_combination` uses together with $\sqrt2\cdot\sqrt2=2$.

## Repulsion that is not attractive: $U\ge0$

The hypothesis `0 ≤ U` says that double occupation is never rewarded. It matters most in the minimisation over orbitals.

From $(a-b)^2\ge0$ and $(a+b)^2\ge0$, normalisation gives $1-2p\ge0$ and $1+2p\ge0$. Subtracting the proposed minimum from $E(p)$ leaves

$$E(p)-\Bigl(\frac U2-2t\Bigr)=\frac U2(1-2p)(1+2p)+2t(1-2p).$$

For $U\ge0$ and $t\ge0$ both terms are nonnegative. They vanish at $p=1/2$, which the bonding orbital $a=b=1/\sqrt2$ reaches.

```lean
/-- For nonnegative repulsion and hopping, the lowest restricted mean-field energy is
`U/2 - 2t`. -/
theorem restricted_isLeast {U t : ℝ} (hU : 0 ≤ U) (ht : 0 ≤ t) :
    IsLeast (restrictedEnergies U t) (U / 2 - 2 * t) := by
  have h2 : Real.sqrt 2 * Real.sqrt 2 = 2 := Real.mul_self_sqrt (by norm_num)
  constructor
  · -- the bonding orbital attains the value
    have hn : (Real.sqrt 2 / 2) ^ 2 + (Real.sqrt 2 / 2) ^ 2 = 1 := by
      linear_combination h2 / 2
    have hp : Real.sqrt 2 / 2 * (Real.sqrt 2 / 2) = 1 / 2 := by
      linear_combination h2 / 4
    refine ⟨Real.sqrt 2 / 2, Real.sqrt 2 / 2, hn, ?_⟩
    rw [energy_doublyOccupied U t hn, hp]
    ring
  · -- the bond order `2ab` lies between -1 and 1
    rintro e ⟨a, b, hab, rfl⟩
    rw [energy_doublyOccupied U t hab]
    have h1 : 0 ≤ 1 - 2 * (a * b) := by nlinarith [sq_nonneg (a - b)]
    have h3 : 0 ≤ 1 + 2 * (a * b) := by nlinarith [sq_nonneg (a + b)]
    nlinarith [mul_nonneg hU (mul_nonneg h1 h3), mul_nonneg ht h1]
```

`IsLeast` says that the value belongs to the set and that no member is lower. The first half of the proof supplies the bonding orbital, with each amplitude written as `Real.sqrt 2 / 2`. In the second half, `h1` and `h3` are the two bounds on $p$, and `nlinarith` receives the two nonnegative products displayed above, up to constant factors.

If $U$ may be any real number, the formula fails. For $U=-6$ and $t=1$, placing both electrons on one site gives energy $-6$, below $U/2-2t=-5$. This rules out a version for all real $U$, but a weak attraction does no harm: for $t>0$ the formula still holds when $U\ge-2t$.

## Hopping with a definite sign: $t>0$

Positive $t$ means that the sites are coupled and that the even combination is the bonding one. The minimisation above needed only $t\ge0$. The lowest eigenvalue is stated for $t>0$.

Write the eigenvalue equations for an energy $e$ as

$$(U-e)v_0=sv_2,\qquad (U-e)v_1=sv_2,\qquad -s(v_0+v_1)=ev_2.$$

Multiply the third by $U-e$ and insert the first two. Since $2s^2=4t^2$,

$$(e^2-Ue-4t^2)\,v_2=0.$$

The quadratic has roots $(U\pm R)/2$. Suppose that $e<(U-R)/2$. Then the quadratic is positive, so $v_2=0$. Also $U-e>(U+R)/2\ge0$, so the first two equations give $v_0=v_1=0$, and no nonzero state is left. No eigenvalue therefore lies below $(U-R)/2$.

This value is attained by the vector $(s,s,(U+R)/2)$. The first two components of the eigenvalue equation both read $Us-s(U+R)/2=s(U-R)/2$. The third holds because $-2s^2=-4t^2=(U^2-R^2)/4$. With $c=(U+R)/2$, the normalised ground state is

$$\frac{1}{\sqrt{4t^2+c^2}}\,(s,\;s,\;c).$$

For fixed $U>0$ its covalent weight $c^2/(4t^2+c^2)$ tends to $1$ as $t\to0^+$, whereas the bonding orbital keeps a covalent weight of $1/2$.

```lean
/-- For `U ≥ 0` and `t > 0`, the lowest exact singlet energy is `(U - √(U² + 16t²))/2`. -/
theorem exact_isLeast {U t : ℝ} (hU : 0 ≤ U) (ht : 0 < t) :
    IsLeast (exactEnergies U t) ((U - Real.sqrt (U ^ 2 + 16 * t ^ 2)) / 2) := by
  have h2 : Real.sqrt 2 * Real.sqrt 2 = 2 := Real.mul_self_sqrt (by norm_num)
  have hR := Real.mul_self_sqrt (show 0 ≤ U ^ 2 + 16 * t ^ 2 by positivity)
  have hR0 := Real.sqrt_nonneg (U ^ 2 + 16 * t ^ 2)
  generalize Real.sqrt (U ^ 2 + 16 * t ^ 2) = R at hR hR0 ⊢
  constructor
  · refine ⟨![Real.sqrt 2 * t, Real.sqrt 2 * t, (U + R) / 2], ?_, ?_⟩
    · intro h
      have h0 : Real.sqrt 2 * t = 0 := congrFun h 0
      exact (by positivity : Real.sqrt 2 * t ≠ 0) h0
    · rw [singletH_mulVec]
      ext i
      fin_cases i
      · show U * (Real.sqrt 2 * t) - Real.sqrt 2 * t * ((U + R) / 2)
          = (U - R) / 2 * (Real.sqrt 2 * t)
        ring
      · show U * (Real.sqrt 2 * t) - Real.sqrt 2 * t * ((U + R) / 2)
          = (U - R) / 2 * (Real.sqrt 2 * t)
        ring
      · show -(Real.sqrt 2 * t * (Real.sqrt 2 * t + Real.sqrt 2 * t))
          = (U - R) / 2 * ((U + R) / 2)
        linear_combination (-2 * t ^ 2) * h2 + (1 / 4) * hR
  · rintro e ⟨v, hv, h⟩
    by_contra hle
    have hlt := not_le.mp hle
    rw [singletH_mulVec] at h
    have e0 : U * v 0 - Real.sqrt 2 * t * v 2 = e * v 0 := congrFun h 0
    have e1 : U * v 1 - Real.sqrt 2 * t * v 2 = e * v 1 := congrFun h 1
    have e2 : -(Real.sqrt 2 * t * (v 0 + v 1)) = e * v 2 := congrFun h 2
    have hUe : 0 < U - e := by linarith
    -- eliminating the ionic amplitudes leaves a quadratic factor, positive below the lower root
    have hq : (e ^ 2 - U * e - 4 * t ^ 2) * v 2 = 0 := by
      linear_combination (U - e) * e2 + Real.sqrt 2 * t * e0 + Real.sqrt 2 * t * e1
        + 2 * t ^ 2 * v 2 * h2
    have hpos : 0 < e ^ 2 - U * e - 4 * t ^ 2 := by
      have hm := mul_pos (show 0 < (U - R) / 2 - e by linarith)
        (show 0 < (U + R) / 2 - e by linarith)
      nlinarith [hm, hR]
    have hz : v 2 = 0 := (mul_eq_zero.mp hq).resolve_left hpos.ne'
    rw [hz] at e0 e1
    have hx : v 0 = 0 :=
      (mul_eq_zero.mp (show (U - e) * v 0 = 0 by linear_combination e0)).resolve_left hUe.ne'
    have hy : v 1 = 0 :=
      (mul_eq_zero.mp (show (U - e) * v 1 = 0 by linear_combination e1)).resolve_left hUe.ne'
    apply hv
    ext i
    fin_cases i
    exacts [hx, hy, hz]
```

The proof replaces the square root by a letter `R`, keeping only its square and its nonnegativity. It then checks the unnormalised eigenvector component by component; `ht` ensures that this vector is nonzero. For the lower bound, `hq` is the eliminated equation, `hpos` is the positivity of the quadratic, and `hz`, `hx` and `hy` make the three amplitudes vanish. Here `hU` serves only to obtain $U-e>0$.

Subtracting the two minima gives

$$\Delta=\Bigl(\frac U2-2t\Bigr)-\frac{U-R}{2}=\frac{R-4t}{2}.$$

```lean
/-- For `U ≥ 0` and `t > 0`, the restricted mean-field energy exceeds the exact one by
`(√(U² + 16t²) - 4t)/2`. -/
theorem meanFieldExcess_eq {U t : ℝ} (hU : 0 ≤ U) (ht : 0 < t) :
    meanFieldExcess U t = (Real.sqrt (U ^ 2 + 16 * t ^ 2) - 4 * t) / 2 := by
  unfold meanFieldExcess
  rw [(restricted_isLeast hU ht.le).csInf_eq, (exact_isLeast hU ht).csInf_eq]
  ring
```

The two `IsLeast` results turn the infima into these values through `csInf_eq`, and `ring` does the subtraction.

If $t$ may be negative, the closed form for $\Delta$ fails. At $U=0$, $t=-1$ the odd orbital is the bonding one, and both lowest energies are $-2$. The true excess is therefore $0$, while the formula would give $4$. The eigenvalue formula itself contains only $t^2$; it is the expression $U/2-2t$ that fails for negative $t$. For $U\ge0$ and either sign of $t$, the lowest restricted energy is $U/2-2|t|$.

For the limit, the right-hand side of the closed form is continuous in $t$. At $t=0$ it equals $\sqrt{U^2}/2$, which is $U/2$ because $U\ge0$.

```lean
/-- For `U ≥ 0`, the excess of the restricted mean-field energy over the exact singlet ground
energy tends to `U/2` as the hopping tends to zero from above. -/
theorem meanFieldExcess_tendsto {U : ℝ} (hU : 0 ≤ U) :
    Tendsto (fun t => meanFieldExcess U t) (𝓝[>] (0 : ℝ)) (𝓝 (U / 2)) := by
  have hc : Continuous fun t : ℝ => (Real.sqrt (U ^ 2 + 16 * t ^ 2) - 4 * t) / 2 := by
    fun_prop
  have h : Tendsto (fun t : ℝ => (Real.sqrt (U ^ 2 + 16 * t ^ 2) - 4 * t) / 2) (𝓝[>] (0 : ℝ))
      (𝓝 ((Real.sqrt (U ^ 2 + 16 * (0 : ℝ) ^ 2) - 4 * 0) / 2)) :=
    (hc.tendsto 0).mono_left nhdsWithin_le_nhds
  have h0 : (Real.sqrt (U ^ 2 + 16 * (0 : ℝ) ^ 2) - 4 * 0) / 2 = U / 2 := by
    simp [Real.sqrt_sq hU]
  rw [h0] at h
  refine h.congr' ?_
  filter_upwards [self_mem_nhdsWithin] with t ht
  exact (meanFieldExcess_eq hU ht).symm
```

The filter `𝓝[>] (0 : ℝ)` expresses the approach to zero through positive hoppings. The proof takes the limit of the closed form by continuity, then uses `congr'` to replace that form by `meanFieldExcess`, which agrees with it for every $t>0$.

The condition $U\ge0$ is essential here. For any fixed $U<0$, both lowest energies tend to $U$, since a pair on one site is then a good shared-orbital state. The excess tends to $0$ and not to $U/2$.

## Strict repulsion for strict bounds: $U>0$

A strictly positive $U$ means that there is an interaction for the mean-field state to mishandle. Together with $t>0$ it gives strict bounds at finite hopping.

For strong repulsion, $U^2<R^2=U^2+16t^2<(U+4t)^2$, where the last step uses $8Ut>0$. Thus $U<R<U+4t$, and

$$\frac U2-2t<\Delta<\frac U2.$$

```lean
/-- For `U > 0` and `t > 0`, the mean-field excess lies strictly between `U/2 - 2t` and `U/2`. -/
theorem meanFieldExcess_strong {U t : ℝ} (hU : 0 < U) (ht : 0 < t) :
    U / 2 - 2 * t < meanFieldExcess U t ∧ meanFieldExcess U t < U / 2 := by
  rw [meanFieldExcess_eq hU.le ht]
  have h1 : U < Real.sqrt (U ^ 2 + 16 * t ^ 2) :=
    Real.lt_sqrt_of_sq_lt (by nlinarith [mul_pos ht ht])
  have h2 : Real.sqrt (U ^ 2 + 16 * t ^ 2) < U + 4 * t := by
    rw [Real.sqrt_lt' (by positivity)]
    nlinarith [mul_pos hU ht]
  constructor <;> linarith
```

In the proof, `h1` and `h2` are the two bounds on $R$, and `linarith` converts them into bounds on the excess. The limiting value $U/2$ is therefore approached from below, with an error smaller than $2t$.

For weak repulsion, $R>4t$ gives $\Delta>0$. Expanding $(R-4t)^2>0$ and inserting $R^2=U^2+16t^2$ gives $8t(R-4t)<U^2$, hence

$$0<\Delta<\frac{U^2}{16t}.$$

```lean
/-- For `U > 0` and `t > 0`, the mean-field excess is positive and less than `U²/(16t)`. -/
theorem meanFieldExcess_weak {U t : ℝ} (hU : 0 < U) (ht : 0 < t) :
    0 < meanFieldExcess U t ∧ meanFieldExcess U t < U ^ 2 / (16 * t) := by
  rw [meanFieldExcess_eq hU.le ht]
  have hR := Real.mul_self_sqrt (show 0 ≤ U ^ 2 + 16 * t ^ 2 by positivity)
  have h1 : 4 * t < Real.sqrt (U ^ 2 + 16 * t ^ 2) :=
    Real.lt_sqrt_of_sq_lt (by nlinarith [mul_pos hU hU])
  have h2 := mul_pos (sub_pos.mpr h1) (sub_pos.mpr h1)
  constructor
  · linarith
  · rw [lt_div_iff₀ (by positivity)]
    nlinarith [h2, hR]

end

end HubbardDimerMeanField
```

Here `h1` is the bound $4t<R$ and `h2` is the positive square. After `lt_div_iff₀` clears the denominator, `nlinarith` completes the same rearrangement. At fixed $t$, the error of the restricted state is thus at most of second order in $U$.

The case $U=0$ shows that $U\ge0$ is not enough for these strict statements. The electrons are then independent, the shared bonding orbital is exact and $\Delta=0$, so neither $\Delta<U/2$ nor $0<\Delta$ holds. Similarly, $t\ge0$ is not enough for the strong-repulsion bounds: at $t=0$ and $U>0$, the case at the start, the excess equals $U/2$.

```lean
#print axioms HubbardDimerMeanField.meanFieldExcess_tendsto
#print axioms HubbardDimerMeanField.meanFieldExcess_strong
#print axioms HubbardDimerMeanField.meanFieldExcess_weak
```

```
'HubbardDimerMeanField.meanFieldExcess_tendsto' depends on axioms: [propext, Classical.choice, Quot.sound]
'HubbardDimerMeanField.meanFieldExcess_strong' depends on axioms: [propext, Classical.choice, Quot.sound]
'HubbardDimerMeanField.meanFieldExcess_weak' depends on axioms: [propext, Classical.choice, Quot.sound]
```
